import Mathlib

/-!
# Surface cell areas of the (111), (110) and (100) faces of a diamond-lattice crystal

In a crystal with the diamond structure, such as silicon, the atoms form two face-centred cubic sublattices. The atoms stay at their ideal lattice positions, so the faces are neither relaxed nor reconstructed. L is the cubic lattice constant. d111, d110 and d100 are the spacings of successive atomic planes of one sublattice, parallel to the (111), (110) and (100) faces; their values L/√3, L/(2√2) and L/2 are premises. One atom of a sublattice occupies the volume L³/4. Dividing this volume by the plane spacing gives the area of the surface cell, which holds one atom of each plane of the sublattice.
-/

open Real

namespace SurfaceCellAreasOfTheAnd

/-- For the (111) face, with plane spacing L/√3, the surface cell has the area √3·L²/4. -/
theorem surface_cell_area_111 (L d111 : ℝ) (hL : 0 < L) (ed111 : d111 = L / √3) :
    L ^ 3 / (4 * d111) = √3 * L ^ 2 / 4 := by
  subst ed111
  field_simp

/-- For the (110) face, with plane spacing L/(2√2), the surface cell has the area L²/√2. -/
theorem surface_cell_area_110 (L d110 : ℝ) (hL : 0 < L) (ed110 : d110 = L / (2 * √2)) :
    L ^ 3 / (4 * d110) = L ^ 2 / √2 := by
  subst ed110
  field_simp
  rw [Real.sq_sqrt (by positivity)]
  ring

/-- For the (100) face, with plane spacing L/2, the surface cell has the area L²/2. -/
theorem surface_cell_area_100 (L d100 : ℝ) (hL : 0 < L) (ed100 : d100 = L / 2) :
    L ^ 3 / (4 * d100) = L ^ 2 / 2 := by
  subst ed100
  field_simp
  ring

end SurfaceCellAreasOfTheAnd
